import Mathlib

/-!
# Interior Dirac solution for an s₁/₂ electron in a thin-shell nucleus

One Dirac electron moves in the static field of an infinitely heavy nucleus, modelled as a thin charged shell of radius R. In units ħ = m = c = 1 the potential energy inside the shell is the constant −z/R, where z = Zα is the nuclear charge number times the fine-structure constant. The scaled radius is s = r/R. Let P and Q be r times the large and small radial components. As R → 0 the energy and rest-mass terms drop out, and the radial equations for an s₁/₂ state (κ = −1) inside the shell (s < 1) become

dP/ds = P/s + zQ, dQ/ds = −Q/s − zP.

The theorems check the unnormalised regular solution Pin = sin(zs)/z = s·j₀(zs), Qin = −[sin(zs)/(zs) − cos(zs)]/z = −s·j₁(zs), where j₀ and j₁ are spherical Bessel functions.
-/

open Real

namespace InteriorDiracSolutionForAnS

/-- For s > 0 and z > 0, the interior functions Pin and Qin satisfy the radial equation for the large component: dPin/ds = Pin/s + z·Qin. -/
theorem shell_interior_large_component_equation (s z Pin Qin : ℝ) (hs : 0 < s) (hz : 0 < z) (ePin : Pin = sin (z * s) / z)
    (eQin : Qin = (-(sin (z * s) / (z * s) - cos (z * s))) / z) :
    deriv (fun s ↦ sin (z * s) / z) s = Pin / s + z * Qin := by
  subst eQin ePin
  have hder : HasDerivAt (fun s ↦ sin (z * s) / z) _ s :=
    ((hasDerivAt_id' _).const_mul z).sin.div_const z
  rw [hder.deriv]
  field_simp
  ring

/-- For s > 0 and z > 0, the interior functions Pin and Qin satisfy the radial equation for the small component: dQin/ds = −Qin/s − z·Pin. -/
theorem shell_interior_small_component_equation (s z Pin Qin : ℝ) (hs : 0 < s) (hz : 0 < z) (ePin : Pin = sin (z * s) / z)
    (eQin : Qin = (-(sin (z * s) / (z * s) - cos (z * s))) / z) :
    deriv (fun s ↦ (-(sin (z * s) / (z * s) - cos (z * s))) / z) s = (-Qin) / s - z * Pin := by
  subst eQin ePin
  have hder : HasDerivAt (fun s ↦ (-(sin (z * s) / (z * s) - cos (z * s))) / z) _ s :=
    ((((hasDerivAt_id' _).const_mul z).sin.fun_div ((hasDerivAt_id' _).const_mul z) (by positivity)).fun_sub ((hasDerivAt_id' _).const_mul z).cos).fun_neg.div_const z
  rw [hder.deriv]
  field_simp
  ring

end InteriorDiracSolutionForAnS
